import Mathlib

/-!
# Zinc flux in ZnSe growth under mixed transport and reaction control

A flat ZnSe layer grows by Zn(g) + ½ Se₂(g) ⇌ ZnSe(s) in a steady state, at uniform temperature and Se₂ pressure. Zinc crosses a stagnant gas film of thickness ll by Fick diffusion alone, with diffusion coefficient dd. Its number density is therefore linear in the height z above the surface, going from cs at the surface to cb in the bulk gas. Flux is counted positive towards the surface. The film coefficient is hh = dd/ll. The surface incorporates zinc at the net rate kk·(cs − ce) per unit area, where kk is the surface rate constant and ce is the equilibrium zinc number density. The bulk saturation ratio is sb = cb/ce. Equating film flux and incorporation rate gives the steady flux hh·kk·ce·(sb − 1)/(hh + kk), an expression taken as given here. The variables are all assumed positive.
-/

open Real

namespace ZincFluxInZnseGrowthUnder

/-- For the linear zinc density profile cs + (cb − cs)·z/ll, the Fick flux towards the surface, dd times the derivative of the density with respect to z, equals (dd/ll)·(cb − cs), independent of the height z. -/
theorem diffusive_flux_of_linear_profile (z dd ll cb cs : ℝ) (hz : 0 < z) (hdd : 0 < dd) (hll : 0 < ll) (hcb : 0 < cb)
    (hcs : 0 < cs) :
    dd * deriv (fun z ↦ cs + (cb - cs) * z / ll) z = dd / ll * (cb - cs) := by
  have hder : HasDerivAt (fun z ↦ cs + (cb - cs) * z / ll) _ z :=
    (((hasDerivAt_id' _).const_mul (cb - cs)).div_const ll).const_add cs
  rw [hder.deriv]
  ring

/-- The steady flux expression hh·kk·ce·(sb − 1)/(hh + kk) equals the difference between the bulk and equilibrium zinc densities, sb·ce − ce, divided by the sum of the transport resistance 1/hh and the reaction resistance 1/kk. -/
theorem steady_flux_eq_density_difference_over_series_resistance (hh kk ce sb : ℝ) (hhh : 0 < hh) (hkk : 0 < kk) (hce : 0 < ce) (hsb : 0 < sb) :
    hh * kk * ce * (sb - 1) / (hh + kk) = (sb * ce - ce) / (1 / hh + 1 / kk) := by
  field_simp
  ring

end ZincFluxInZnseGrowthUnder
